import Mathlib

/-!
# Chlorine coverage and site density from GaN etch depths

Each of M etch cycles exposes GaN to chlorine atoms and removes the chlorinated layer. Each site holds at most one atom and starts empty. The coverage θ obeys dθ/dt = k(1 − θ), without desorption; kap is the rate constant k and tau the exposure time t. All adsorbed chlorine leaves as GaCl₃, with no other Ga removal, so a cycle etches a depth θN/(3n), where N is the areal site density and n the Ga number density.

Two runs with the same k, N and M use exposures t₁ and 2t₁ and reach total depths a and b, respectively. Then q = exp(−kt₁) = b/a − 1, the coverage after t₁ is θ₁ = 2 − b/a, and N = (3n/M)·a²/(2a − b). With n and M exact, N has the same logarithmic derivatives as a²/(2a − b). The derivatives in a and b enter first-order error propagation.
-/

open Real

namespace ChlorineCoverageAndSiteDensityFrom

/-- The coverage θ = 1 − exp(−kt) satisfies the adsorption rate law dθ/dt = k(1 − θ) for positive k and t. -/
theorem coverage_satisfies_adsorption_rate_law (kap tau : ℝ) (hkap : 0 < kap) (htau : 0 < tau) :
    deriv (fun tau ↦ 1 - exp ((-kap) * tau)) tau = kap * (1 - (1 - exp ((-kap) * tau))) := by
  have hder : HasDerivAt (fun tau ↦ 1 - exp ((-kap) * tau)) _ tau :=
    ((hasDerivAt_id' _).const_mul (-kap)).exp.const_sub 1
  rw [hder.deriv]
  ring

/-- For positive depths, the derivative of the coverage θ₁ = 2 − b/a with respect to the first depth a, at fixed b, is b/a². -/
theorem coverage_deriv_first_depth (a b : ℝ) (ha : 0 < a) (hb : 0 < b) :
    deriv (fun a ↦ 2 - b / a) a = b / a ^ 2 := by
  have hder : HasDerivAt (fun a ↦ 2 - b / a) _ a :=
    ((hasDerivAt_const _ b).fun_div (hasDerivAt_id' _) (by positivity)).const_sub 2
  rw [hder.deriv]
  ring

/-- For positive depths with b ≠ 2a, the logarithmic derivative of the site density's factor a²/(2a − b) with respect to the first depth a, at fixed b, is −2q/(aθ₁), where q = b/a − 1 and θ₁ = 2 − b/a. -/
theorem site_density_log_deriv_first_depth (a b : ℝ) (ha : 0 < a) (hb : 0 < b) (hne : a ^ 2 / (2 * a - b) ≠ 0)
    (hne1 : 2 * a - b ≠ 0) (hne2 : a * (2 - b / a) ≠ 0) :
    deriv (fun a ↦ a ^ 2 / (2 * a - b)) a / (a ^ 2 / (2 * a - b)) = (-2) * (b / a - 1) / (a * (2 - b / a)) := by
  have hder : HasDerivAt (fun a ↦ a ^ 2 / (2 * a - b)) _ a :=
    ((hasDerivAt_id' _).fun_pow 2).fun_div (((hasDerivAt_id' _).const_mul 2).sub_const b) hne1
  rw [hder.deriv]
  field_simp
  ring

/-- For positive depths with b ≠ 2a, the logarithmic derivative of the site density's factor a²/(2a − b) with respect to the second depth b, at fixed a, is 1/(aθ₁), where θ₁ = 2 − b/a. -/
theorem site_density_log_deriv_second_depth (a b : ℝ) (ha : 0 < a) (hb : 0 < b) (hne : a ^ 2 / (2 * a - b) ≠ 0)
    (hne1 : 2 * a - b ≠ 0) (hne2 : a * (2 - b / a) ≠ 0) :
    deriv (fun b ↦ a ^ 2 / (2 * a - b)) b / (a ^ 2 / (2 * a - b)) = 1 / (a * (2 - b / a)) := by
  have hder : HasDerivAt (fun b ↦ a ^ 2 / (2 * a - b)) _ b :=
    (hasDerivAt_const _ (a ^ 2)).fun_div ((hasDerivAt_id' _).const_sub (2 * a)) hne1
  rw [hder.deriv]
  field_simp
  ring

end ChlorineCoverageAndSiteDensityFrom
